import Mathlib

/-!
# Coexisting solid and liquid in a laser-heated silicon film

An opaque silicon film under uniform laser light of power J per unit area consists of solid and liquid regions with constant reflectances ra (solid) and rb (liquid). At the melting temperature it loses the heat flux q.

For a patch held at this temperature with no net heat flow across its perimeter, hh is the latent heat per unit film area, t the time, and fi, ft and fs are the initial, current and steady liquid area fractions.

For steady parallel stripes with edges at the melting temperature, x is the position measured from a stripe's centre and aw the stripe's half-width. P is q − J(1 − rb) in the liquid and J(1 − ra) − q in the solid. The heat loss per area changes by G per kelvin, and w is the square root of (thermal conductivity × film thickness / G) in the phase concerned.
-/

open Real

namespace CoexistingSolidAndLiquidInA

/-- A liquid fraction whose difference from the steady value fs varies as exp(−J(rb − ra)t/hh) satisfies the energy balance of the patch. The latent heat taken up per area and time equals the mean absorbed flux minus the heat loss. -/
theorem exponential_liquid_fraction_satisfies_energy_balance (t J q ra rb hh fi fs ft : ℝ) (ht : 0 < t) (hJ : 0 < J) (hq : 0 < q) (hra : 0 < ra)
    (hrb : 0 < rb) (hhh : 0 < hh) (hfi : 0 < fi) (hne : J * (rb - ra) ≠ 0)
    (efs : fs = (J * (1 - ra) - q) / (J * (rb - ra)))
    (eft : ft = fs + (fi - fs) * exp ((-J) * (rb - ra) * t / hh)) :
    hh * deriv (fun t ↦ (J * (1 - ra) - q) / (J * (rb - ra)) + (fi - (J * (1 - ra) - q) / (J * (rb - ra))) * exp ((-J) * (rb - ra) * t / hh)) t = J * (1 - ra) - q - J * (rb - ra) * ft := by
  subst eft efs
  have hder : HasDerivAt (fun t ↦ (J * (1 - ra) - q) / (J * (rb - ra)) + (fi - (J * (1 - ra) - q) / (J * (rb - ra))) * exp ((-J) * (rb - ra) * t / hh)) _ t :=
    ((((hasDerivAt_id' _).const_mul ((-J) * (rb - ra))).div_const hh).exp.const_mul (fi - (J * (1 - ra) - q) / (J * (rb - ra)))).const_add ((J * (1 - ra) - q) / (J * (rb - ra)))
  rw [hder.deriv]
  grind

/-- At the incident intensity q/(1 − ra), where the solid absorbs exactly the flux that is lost, the formula for the steady liquid fraction gives 0. -/
theorem steady_liquid_fraction_zero_at_lower_intensity (q ra rb : ℝ) (hq : 0 < q) (hra : 0 < ra) (hrb : 0 < rb)
    (hne : q / (1 - ra) * (rb - ra) ≠ 0) (hne1 : 1 - ra ≠ 0) :
    (q / (1 - ra) * (1 - ra) - q) / (q / (1 - ra) * (rb - ra)) = 0 := by
  field_simp
  ring

/-- At the incident intensity q/(1 − rb), where the liquid absorbs exactly the flux that is lost, the formula for the steady liquid fraction gives 1. -/
theorem steady_liquid_fraction_one_at_upper_intensity (q ra rb : ℝ) (hq : 0 < q) (hra : 0 < ra) (hrb : 0 < rb)
    (hne : q / (1 - rb) * (rb - ra) ≠ 0) (hne1 : 1 - rb ≠ 0) :
    (q / (1 - rb) * (1 - ra) - q) / (q / (1 - rb) * (rb - ra)) = 1 := by
  grind

/-- For the hyperbolic-cosine temperature profile of a liquid stripe, the heat entering the liquid at the edge x = aw, per unit time and length of interface, is P w tanh(aw/w). -/
theorem heat_flow_into_liquid_stripe_at_edge (P G w aw : ℝ) (hP : 0 < P) (hG : 0 < G) (hw : 0 < w) (haw : 0 < aw) :
    G * w ^ 2 * deriv (fun x ↦ (-(P / G)) * (1 - cosh (x / w) / cosh (aw / w))) aw = P * w * tanh (aw / w) := by
  have hder : HasDerivAt (fun x ↦ (-(P / G)) * (1 - cosh (x / w) / cosh (aw / w))) _ aw :=
    ((((hasDerivAt_id' _).div_const w).cosh.div_const (cosh (aw / w))).const_sub 1).const_mul (-(P / G))
  rw [hder.deriv]
  rw [Real.tanh_eq_sinh_div_cosh]
  field_simp

/-- For the hyperbolic-cosine temperature profile of a solid stripe, the heat leaving the solid at the edge x = −aw, per unit time and length of interface, is P w tanh(aw/w). -/
theorem heat_flow_out_of_solid_stripe_at_edge (P G w aw : ℝ) (hP : 0 < P) (hG : 0 < G) (hw : 0 < w) (haw : 0 < aw) :
    G * w ^ 2 * deriv (fun x ↦ P / G * (1 - cosh (x / w) / cosh (aw / w))) (-aw) = P * w * tanh (aw / w) := by
  have hder : HasDerivAt (fun x ↦ P / G * (1 - cosh (x / w) / cosh (aw / w))) _ (-aw) :=
    ((((hasDerivAt_id' _).div_const w).cosh.div_const (cosh (aw / w))).const_sub 1).const_mul (P / G)
  rw [hder.deriv]
  simp only [Real.sinh_eq, Real.cosh_eq, Real.tanh_eq_sinh_div_cosh]
  field_simp
  ring

end CoexistingSolidAndLiquidInA
